import Mathlib

/-!
# Morse levels and reflection at a parabolic barrier

A reaction coordinate q of mass m moves in a Morse well or across an isomerisation barrier.

The Morse well V = Dm·(1 − exp(−aq))² has depth Dm and harmonic quantum w0 = ħω₀, with ω₀ = a√(2Dm/m). For 0 < E < Dm its WKB phase integral is Φ = (2π·Dm/w0)(1 − √(1 − E/Dm)), and the Bohr–Sommerfeld rule Φ = (n + ½)π fixes the levels Eₙ. Nm stands for n + ½ in the level formula and for n in the spacing formula.

The barrier is parabolic near its top, with height E_b and curvature V″ = −mω_b². Here x = (E − E_b)/(ħω_b) is the reduced energy. The reflection amplitude r and transmission amplitude t are taken to satisfy |r|² = 1/(1 + exp(2πx)) and |t|² = 1 − |r|².
-/

open Real

namespace MorseLevelsAndReflectionAtA

/-- With Nm = n + ½, the Bohr–Sommerfeld energy of a Morse level, Dm·(1 − (1 − w0·Nm/(2Dm))²), equals the harmonic term w0·Nm minus the anharmonic term (w0·Nm)²/(4Dm). -/
theorem morse_level_energy_expansion (Dm Nm w0 : ℝ) (hDm : 0 < Dm) (hNm : 0 < Nm) (hw0 : 0 < w0) :
    Dm * (1 - (1 - w0 * Nm / (2 * Dm)) ^ 2) = w0 * Nm - (w0 * Nm) ^ 2 / (4 * Dm) := by
  field_simp
  ring

/-- With Nm = n and Eₙ = w0·(n + ½) − (w0·(n + ½))²/(4Dm), the spacing Eₙ₊₁ − Eₙ of neighbouring Morse levels equals w0·(1 − w0·(n + 1)/(2Dm)). -/
theorem morse_level_spacing_linear_in_quantum_number (Dm Nm w0 : ℝ) (hDm : 0 < Dm) (hNm : 0 < Nm) (hw0 : 0 < w0) :
    w0 * (Nm + 3 / 2) - (w0 * (Nm + 3 / 2)) ^ 2 / (4 * Dm) - (w0 * (Nm + 1 / 2) - (w0 * (Nm + 1 / 2)) ^ 2 / (4 * Dm)) = w0 * (1 - w0 * (Nm + 1) / (2 * Dm)) := by
  ring

/-- The modulus |r| = 1/√(1 + exp(2πx)) of the reflection amplitude at a parabolic barrier has the derivative −π·(1 − |r|²)·|r|, that is −π·|r|·|t|², with respect to the reduced energy x. -/
theorem barrier_reflection_modulus_derivative (x : ℝ) :
    deriv (fun x ↦ 1 / √(1 + exp (2 * π * x))) x = (-π) * (1 - 1 / (1 + exp (2 * π * x))) / √(1 + exp (2 * π * x)) := by
  have hder : HasDerivAt (fun x ↦ 1 / √(1 + exp (2 * π * x))) _ x :=
    (hasDerivAt_const _ 1).fun_div ((((hasDerivAt_id' _).const_mul (2 * π)).exp.const_add 1).sqrt (by positivity)) (by positivity)
  rw [hder.deriv]
  field_simp
  rw [Real.sq_sqrt (by positivity)]
  ring

end MorseLevelsAndReflectionAtA
